import Mathlib

/-!
# Thermal closure of recessed copper pads between bonded wafers

Two wafers are joined at their dielectric surfaces, and two recessed copper pads face each other across the bond plane. Each elastic pad stays seated on the floor of its opening, slides without friction and takes the lateral strain of the freely expanding dielectric.

At the joining temperature, the lower pad has thickness hA and its face lies at depth dA behind the bond plane; hB and dB are those of the upper pad. The linear expansion coefficients are aM for copper and aX for the dielectric. Poisson's ratio of the pads is nu, and lam = (1 + nu)/(1 − nu).

For a temperature rise t since joining, ez is the vertical strain of a pad. The rise at closure is tc; tb is its approximation without the expansion of the recess depths. For an isotropic pad material, nukg is Poisson's ratio expressed by the bulk modulus kb and shear modulus gs.
-/

open Real

namespace ThermalClosureOfRecessedCopperPads

/-- The vertical strain of a pad exceeds the thermal strain of the dielectric by lam times the difference of the expansion coefficients times the temperature rise. -/
theorem pad_vertical_strain_relative_to_dielectric (nu t aM aX ez lam : ℝ) (hnu : 0 < nu) (ht : 0 < t) (haM : 0 < aM) (haX : 0 < aX)
    (hne : 1 - nu ≠ 0) (eez : ez = aM * t + 2 * nu * (aM - aX) * t / (1 - nu))
    (elam : lam = (1 + nu) / (1 - nu)) :
    ez - aX * t = lam * (aM - aX) * t := by
  subst elam eez
  field_simp
  ring

/-- At the temperature rise tc, the faces of the lower and upper pads lie at the same height. -/
theorem pad_faces_meet_at_closure_temperature_rise (nu aM aX hA hB dA dB lam tc : ℝ) (hnu : 0 < nu) (haM : 0 < aM) (haX : 0 < aX)
    (hhA : 0 < hA) (hhB : 0 < hB) (hdA : 0 < dA) (hdB : 0 < dB) (hne : 1 - nu ≠ 0)
    (hne1 : lam * (hA + hB) * (aM - aX) - aX * (dA + dB) ≠ 0)
    (elam : lam = (1 + nu) / (1 - nu))
    (etc : tc = (dA + dB) / (lam * (hA + hB) * (aM - aX) - aX * (dA + dB))) :
    (-(hA + dA)) * (1 + aX * tc) + hA * (1 + (aM * tc + 2 * nu * (aM - aX) * tc / (1 - nu))) = (hB + dB) * (1 + aX * tc) - hB * (1 + (aM * tc + 2 * nu * (aM - aX) * tc / (1 - nu))) := by
  subst etc elam
  grind

/-- At the temperature rise tc, the face of the lower pad lies at the height (1 + aX·tc)(hA·dB − hB·dA)/(hA + hB) relative to the bond plane, counted positive upward. -/
theorem contact_height_at_closure (nu aM aX hA hB dA dB lam tc : ℝ) (hnu : 0 < nu) (haM : 0 < aM) (haX : 0 < aX)
    (hhA : 0 < hA) (hhB : 0 < hB) (hdA : 0 < dA) (hdB : 0 < dB) (hne : 1 - nu ≠ 0)
    (hne1 : lam * (hA + hB) * (aM - aX) - aX * (dA + dB) ≠ 0)
    (elam : lam = (1 + nu) / (1 - nu))
    (etc : tc = (dA + dB) / (lam * (hA + hB) * (aM - aX) - aX * (dA + dB))) :
    (-(hA + dA)) * (1 + aX * tc) + hA * (1 + (aM * tc + 2 * nu * (aM - aX) * tc / (1 - nu))) = (1 + aX * tc) * (hA * dB - hB * dA) / (hA + hB) := by
  subst etc elam
  grind

/-- The closure temperature rise tc equals the approximate rise tb divided by 1 − aX·tb. -/
theorem closure_temperature_rise_from_approximation (nu aM aX hA hB dA dB tb lam tc : ℝ) (hnu : 0 < nu) (haM : 0 < aM) (haX : 0 < aX)
    (hhA : 0 < hA) (hhB : 0 < hB) (hdA : 0 < dA) (hdB : 0 < dB)
    (hne : (1 + nu) * (hA + hB) * (aM - aX) ≠ 0) (hne1 : 1 - nu ≠ 0)
    (hne2 : lam * (hA + hB) * (aM - aX) - aX * (dA + dB) ≠ 0) (hne3 : 1 - aX * tb ≠ 0)
    (etb : tb = (dA + dB) * (1 - nu) / ((1 + nu) * (hA + hB) * (aM - aX)))
    (elam : lam = (1 + nu) / (1 - nu))
    (etc : tc = (dA + dB) / (lam * (hA + hB) * (aM - aX) - aX * (dA + dB))) :
    tc = tb / (1 - aX * tb) := by
  subst etc elam etb
  grind

/-- For an isotropic material, the factor (1 + nukg)/(1 − nukg) equals 9·kb/(3·kb + 4·gs). -/
theorem poisson_factor_from_bulk_and_shear_moduli (kb gs nukg : ℝ) (hkb : 0 < kb) (hgs : 0 < gs) (hne : 1 - nukg ≠ 0)
    (enukg : nukg = (3 * kb - 2 * gs) / (2 * (3 * kb + gs))) :
    (1 + nukg) / (1 - nukg) = 9 * kb / (3 * kb + 4 * gs) := by
  subst enukg
  grind

end ThermalClosureOfRecessedCopperPads
